import Mathlib

/-!
# Ripening of attachment-limited islands

Circular one-layer Ge islands on Ge(001) exchange atoms after deposition, at fixed total area. The adatom density is uniform, edge attachment limits growth, and the linearised Gibbs–Thomson law holds. An island of radius R then follows dR/dt = M(1/R_c − 1/R), with a constant M and the critical radius R_c.

For two islands, r1 and r2 are the radii and rm is their mean, taken as the critical radius. In the late regime, R_c² grows at the rate M/2. There, u = R/R_c is the relative radius, and with dτ = M dt/R_c² it changes at the rate du/dτ = 1 − 1/u − u/4. The stretched size is y = u/(2 − u) for 0 < u < 2, q is the normalised density of islands in y, and (1 + y)² exp(−2y) is the fraction of islands with a stretched size above y.
-/

open Real

namespace RipeningOfAttachmentLimitedIslands

/-- If the critical radius is the mean radius of two islands, their rates of area change add up to zero. -/
theorem area_rates_cancel_at_mean_radius (r1 r2 rm : ℝ) (hr1 : 0 < r1) (hr2 : 0 < r2) (erm : rm = (r1 + r2) / 2) :
    r1 * (1 / rm - 1 / r1) + r2 * (1 / rm - 1 / r2) = 0 := by
  subst erm
  field_simp
  ring

/-- The rate du/dτ of the relative radius equals −(2 − u)²/(4u). -/
theorem relative_growth_rate_eq_neg_square_form (u : ℝ) (hu : 0 < u) :
    1 - 1 / u - u / 4 = (-(2 - u) ^ 2) / (4 * u) := by
  field_simp
  ring

/-- The product of dy/du and du/dτ, which is the rate of the stretched size y, equals −(1 + y)/(4y). -/
theorem stretched_size_rate_by_chain_rule (u : ℝ) (hu : 0 < u) (hne : 2 - u ≠ 0) (hne1 : 4 * u / (2 - u) ≠ 0) :
    deriv (fun u ↦ u / (2 - u)) u * (1 - 1 / u - u / 4) = (-(1 + u / (2 - u))) / (4 * u / (2 - u)) := by
  have hder : HasDerivAt (fun u ↦ u / (2 - u)) _ u :=
    (hasDerivAt_id' _).fun_div ((hasDerivAt_id' _).const_sub 2) hne
  rw [hder.deriv]
  field_simp
  ring

/-- The negative derivative with respect to y of the fraction of larger islands is the density q = 2y(1 + y) exp(−2y). -/
theorem neg_deriv_larger_fraction_eq_density (y q : ℝ) (hy : 0 < y) (eq : q = 2 * y * (1 + y) * exp ((-2) * y)) :
    -deriv (fun y ↦ (1 + y) ^ 2 * exp ((-2) * y)) y = q := by
  subst eq
  have hder : HasDerivAt (fun y ↦ (1 + y) ^ 2 * exp ((-2) * y)) _ y :=
    (((hasDerivAt_id' _).const_add 1).fun_pow 2).fun_mul ((hasDerivAt_id' _).const_mul (-2)).exp
  rw [hder.deriv]
  ring

end RipeningOfAttachmentLimitedIslands
